import Mathlib

/-!
# Particle concentration in a bath with a recirculating filter

A well-mixed bath of volume vol is pumped through a filter loop at the volume flow q and returned. A source in the tank releases g particles per unit time. The filter is the only sink and captures the fraction eff of the particles that reach it in one pass. The loop holds no volume of its own, and vol, q, g and eff are constant. The number of particles per volume of bath is ci at time zero and sol at time t. For comparison, wsol is the concentration at time t, with the same initial value ci, that follows from a mistaken balance: there the release g is multiplied by 1 − eff, although the particles enter the tank before they meet the filter.
-/

open Real

namespace ParticleConcentrationInABathWith

/-- The bath volume times the time derivative of the concentration equals the release, minus the particles drawn into the loop per unit time, plus those returned by it per unit time. -/
theorem concentration_satisfies_particle_balance (vol q g eff t ci sol : ℝ) (hvol : 0 < vol) (hq : 0 < q) (hg : 0 < g) (heff : 0 < eff)
    (ht : 0 < t) (hci : 0 < ci)
    (esol : sol = g / (eff * q) + (ci - g / (eff * q)) * exp ((-eff) * q * t / vol)) :
    vol * deriv (fun t ↦ g / (eff * q) + (ci - g / (eff * q)) * exp ((-eff) * q * t / vol)) t = g - q * sol + (1 - eff) * q * sol := by
  subst esol
  have hder : HasDerivAt (fun t ↦ g / (eff * q) + (ci - g / (eff * q)) * exp ((-eff) * q * t / vol)) _ t :=
    ((((hasDerivAt_id' _).const_mul ((-eff) * q)).div_const vol).exp.const_mul (ci - g / (eff * q))).const_add (g / (eff * q))
  rw [hder.deriv]
  field_simp
  ring

/-- At time zero the formula for the concentration gives the initial value ci. -/
theorem concentration_at_time_zero (vol q g eff ci : ℝ) (hvol : 0 < vol) (hq : 0 < q) (hg : 0 < g) (heff : 0 < eff)
    (hci : 0 < ci) :
    g / (eff * q) + (ci - g / (eff * q)) * exp ((-eff) * q * 0 / vol) = ci := by
  norm_num

/-- The concentration wsol satisfies the mistaken balance, in which the source contributes (1 − eff)·g per unit time and the filter removes eff·q·wsol. -/
theorem mistaken_concentration_satisfies_mistaken_balance (vol q g eff t ci wsol : ℝ) (hvol : 0 < vol) (hq : 0 < q) (hg : 0 < g) (heff : 0 < eff)
    (ht : 0 < t) (hci : 0 < ci)
    (ewsol : wsol = (1 - eff) * g / (eff * q) + (ci - (1 - eff) * g / (eff * q)) * exp ((-eff) * q * t / vol)) :
    vol * deriv (fun t ↦ (1 - eff) * g / (eff * q) + (ci - (1 - eff) * g / (eff * q)) * exp ((-eff) * q * t / vol)) t = (1 - eff) * g - eff * q * wsol := by
  subst ewsol
  have hder : HasDerivAt (fun t ↦ (1 - eff) * g / (eff * q) + (ci - (1 - eff) * g / (eff * q)) * exp ((-eff) * q * t / vol)) _ t :=
    ((((hasDerivAt_id' _).const_mul ((-eff) * q)).div_const vol).exp.const_mul (ci - (1 - eff) * g / (eff * q))).const_add ((1 - eff) * g / (eff * q))
  rw [hder.deriv]
  field_simp
  ring

/-- At time t the correct concentration exceeds the mistaken one by g/q times 1 − exp(−eff·q·t/vol). -/
theorem correct_minus_mistaken_concentration (vol q g eff t ci sol wsol : ℝ) (hvol : 0 < vol) (hq : 0 < q) (hg : 0 < g)
    (heff : 0 < eff) (ht : 0 < t) (hci : 0 < ci)
    (esol : sol = g / (eff * q) + (ci - g / (eff * q)) * exp ((-eff) * q * t / vol))
    (ewsol : wsol = (1 - eff) * g / (eff * q) + (ci - (1 - eff) * g / (eff * q)) * exp ((-eff) * q * t / vol)) :
    sol - wsol = g / q * (1 - exp ((-eff) * q * t / vol)) := by
  subst ewsol esol
  field_simp
  ring

/-- The fraction captured by two filters in series, each capturing the fraction eff of what reaches it, is 1 − (1 − eff)², which equals eff·(2 − eff). -/
theorem efficiency_of_two_equal_filters_in_series (eff : ℝ) (heff : 0 < eff) :
    1 - (1 - eff) ^ 2 = eff * (2 - eff) := by
  ring

end ParticleConcentrationInABathWith
